import Mathlib

/-!
# Sputter-limited implantation of arsenic into germanium

As⁺ ions are implanted into initially pure germanium. Every ion stops in a uniformly mixed surface layer holding a fixed number N of atoms per unit area, and arsenic leaves only by sputtering. Each ion ejects Ss atoms on average, whatever the composition; a surface arsenic atom is ejected rs times as readily as a germanium atom. With x the layer's arsenic fraction, the arsenic and germanium yields per ion are Y_A = Ss·rs·x/(1+(rs−1)x) and Y_H = Ss(1−x)/(1+(rs−1)x). With fluence Φ (ions per unit area), the arsenic balance is N dx/dΦ = 1−Y_A. For Ss > 1 the steady fraction is x∞ = 1/(1+rs(Ss−1)). Further, u = x/x∞ is the degree of saturation, bs = (rs−1)x∞, and p = Φ/N is the fluence per layer atom. The theorems assume positive variables and nonzero denominators.
-/

open Real

namespace SputterLimitedImplantationOfArsenicInto

/-- The arsenic yield Y_A and the germanium yield Y_H add up to the total yield Ss. -/
theorem partial_yields_sum_to_total_yield (x Ss rs : ℝ) (hx : 0 < x) (hSs : 0 < Ss) (hrs : 0 < rs) (hne : 1 + (rs - 1) * x ≠ 0) :
    Ss * rs * x / (1 + (rs - 1) * x) + Ss * (1 - x) / (1 + (rs - 1) * x) = Ss := by
  grind

/-- The ratio Y_A/Y_H of the partial yields is rs times the surface ratio x/(1−x) of arsenic to germanium. -/
theorem yield_ratio_eq_preference_times_surface_ratio (x Ss rs : ℝ) (hx : 0 < x) (hSs : 0 < Ss) (hrs : 0 < rs)
    (hne : Ss * (1 - x) / (1 + (rs - 1) * x) ≠ 0) (hne1 : 1 + (rs - 1) * x ≠ 0)
    (hne2 : 1 - x ≠ 0) :
    Ss * rs * x / (1 + (rs - 1) * x) / (Ss * (1 - x) / (1 + (rs - 1) * x)) = rs * x / (1 - x) := by
  grind

/-- At the arsenic fraction x∞ = 1/(1+rs(Ss−1)), the arsenic yield is exactly one atom per ion. -/
theorem arsenic_yield_eq_one_at_steady_fraction (Ss rs : ℝ) (hSs : 0 < Ss) (hrs : 0 < rs)
    (hne : 1 + (rs - 1) * (1 / (1 + rs * (Ss - 1))) ≠ 0) (hne1 : 1 + rs * (Ss - 1) ≠ 0) :
    Ss * rs * (1 / (1 + rs * (Ss - 1))) / (1 + (rs - 1) * (1 / (1 + rs * (Ss - 1)))) = 1 := by
  grind

/-- At the fraction x∞, the surface ratio x∞/(1−x∞) of arsenic to germanium equals 1/(rs(Ss−1)). -/
theorem steady_arsenic_to_germanium_ratio (Ss rs : ℝ) (hSs : 0 < Ss) (hrs : 0 < rs) (hne : 1 - 1 / (1 + rs * (Ss - 1)) ≠ 0)
    (hne1 : 1 + rs * (Ss - 1) ≠ 0) (hne2 : rs * (Ss - 1) ≠ 0) :
    1 / (1 + rs * (Ss - 1)) / (1 - 1 / (1 + rs * (Ss - 1))) = 1 / (rs * (Ss - 1)) := by
  grind

/-- The net arsenic gain per ion, 1−Y_A, equals (1−(1+rs(Ss−1))x)/(1+(rs−1)x). -/
theorem net_arsenic_gain_per_ion (x Ss rs : ℝ) (hx : 0 < x) (hSs : 0 < Ss) (hrs : 0 < rs) (hne : 1 + (rs - 1) * x ≠ 0) :
    1 - Ss * rs * x / (1 + (rs - 1) * x) = (1 - (1 + rs * (Ss - 1)) * x) / (1 + (rs - 1) * x) := by
  grind

/-- For bs > 0, the expression −(1+bs)·ln(1−u) − bs·u for the scaled fluence Φ/(N·x∞) has the derivative (1+bs·u)/(1−u) with respect to u. -/
theorem deriv_scaled_fluence_wrt_saturation (u bs : ℝ) (hu : 0 < u) (hbs : 0 < bs) (hne : 1 - u ≠ 0) :
    deriv (fun u ↦ (-(1 + bs)) * log (1 - u) - bs * u) u = (1 + bs * u) / (1 - u) := by
  have hder : HasDerivAt (fun u ↦ (-(1 + bs)) * log (1 - u) - bs * u) _ u :=
    ((((hasDerivAt_id' _).const_sub 1).log hne).const_mul (-(1 + bs))).fun_sub ((hasDerivAt_id' _).const_mul bs)
  rw [hder.deriv]
  field_simp
  ring

/-- The coefficient 1+bs = 1+(rs−1)x∞, which multiplies −ln(1−u) in the scaled fluence, equals rs·Ss·x∞. -/
theorem one_add_bs_eq_preference_times_yield_times_steady_fraction (Ss rs : ℝ) (hSs : 0 < Ss) (hrs : 0 < rs) (hne : 1 + rs * (Ss - 1) ≠ 0) :
    1 + (rs - 1) / (1 + rs * (Ss - 1)) = rs * Ss / (1 + rs * (Ss - 1)) := by
  field_simp
  ring

/-- The fraction x = (1−exp(−Ss·p))/Ss satisfies dx/dp = 1−Ss·x, the arsenic balance for rs = 1. -/
theorem exponential_solves_balance_without_preferential_sputtering (Ss p : ℝ) (hSs : 0 < Ss) (hp : 0 < p) :
    deriv (fun p ↦ (1 - exp ((-Ss) * p)) / Ss) p = 1 - Ss * ((1 - exp ((-Ss) * p)) / Ss) := by
  have hder : HasDerivAt (fun p ↦ (1 - exp ((-Ss) * p)) / Ss) _ p :=
    (((hasDerivAt_id' _).const_mul (-Ss)).exp.const_sub 1).div_const Ss
  rw [hder.deriv]
  field_simp
  ring

/-- The derivative of the arsenic yield Y_A with respect to the arsenic fraction x is Ss·rs/(1+(rs−1)x)². -/
theorem deriv_arsenic_yield_wrt_fraction (x Ss rs : ℝ) (hx : 0 < x) (hSs : 0 < Ss) (hrs : 0 < rs) (hne : 1 + (rs - 1) * x ≠ 0)
    (hne1 : (1 + (rs - 1) * x) ^ 2 ≠ 0) :
    deriv (fun x ↦ Ss * rs * x / (1 + (rs - 1) * x)) x = Ss * rs / (1 + (rs - 1) * x) ^ 2 := by
  have hder : HasDerivAt (fun x ↦ Ss * rs * x / (1 + (rs - 1) * x)) _ x :=
    ((hasDerivAt_id' _).const_mul (Ss * rs)).fun_div (((hasDerivAt_id' _).const_mul (rs - 1)).const_add 1) hne
  rw [hder.deriv]
  ring

end SputterLimitedImplantationOfArsenicInto
